import Mathlib

/-!
# Modulation broadening of a Lorentzian resonance line: algebraic steps for signal height and width

A magnetic resonance line (Bloch equations, gyromagnetic ratio γ, single T₂, no saturation) is recorded by linear lock-in detection of the absorption under slow sinusoidal field modulation. In units of the Lorentzian half width 1/(γT₂), a is the modulation amplitude (half the peak-to-peak modulation B_mod) and x is the field offset from resonance. The normalized first harmonic is S₁ = −(2/a)·Im(ζ/w), where ζ = 1+ix and w = √(ζ²+a²) = p+iu, with p>0. Thus u = Im w parametrizes the sweep: x = pu and p² = 1+a²/(1+u²). The extrema of S₁ have magnitude H and lie at u = ±uₚ. Ws = 3uₚ² is the broadening factor: the field separation B_app of the extrema divided by the intrinsic peak-to-peak width B_pp = 2/(√3·γT₂). It satisfies (B_mod/B_pp)² = (Ws−1)(Ws+3). The theorems take these relations as given.
-/

open Real

namespace ModulationBroadeningOfALorentzianResonance

/-- For a > 0 and u > 0, the expression u(p²−1)/(p²+u²) for Im(ζ/w), with p² = 1+a²/(1+u²) inserted, equals a²u/((1+u²)²+a²). -/
theorem im_zeta_div_w_expression_simplifies (a u : ℝ) (ha : 0 < a) (hu : 0 < u) :
    u * (a ^ 2 / (1 + u ^ 2)) / (1 + a ^ 2 / (1 + u ^ 2) + u ^ 2) = a ^ 2 * u / ((1 + u ^ 2) ^ 2 + a ^ 2) := by
  field_simp
  ring

/-- For Ws > 0, substituting uₚ = √(Ws/3) in the squared peak height (3uₚ²−1)/(4uₚ²(1+uₚ²)) gives 9(Ws−1)/(4Ws(Ws+3)). -/
theorem squared_peak_height_in_terms_of_broadening_factor (Ws : ℝ) (hWs : 0 < Ws) :
    (3 * (√(Ws / 3)) ^ 2 - 1) / (4 * (√(Ws / 3)) ^ 2 * (1 + (√(Ws / 3)) ^ 2)) = 9 * (Ws - 1) / (4 * Ws * (Ws + 3)) := by
  field_simp
  rw [Real.sq_sqrt (by positivity)]
  ring

/-- For Ws > 0, the derivative with respect to Ws of the expression 9(Ws−1)/(4Ws(Ws+3)) for the squared peak height is 9(3−Ws)(Ws+1)/(4Ws²(Ws+3)²). -/
theorem deriv_squared_peak_height_wrt_broadening_factor (Ws : ℝ) (hWs : 0 < Ws) :
    deriv (fun Ws ↦ 9 * (Ws - 1) / (4 * Ws * (Ws + 3))) Ws = 9 * (3 - Ws) * (Ws + 1) / (4 * Ws ^ 2 * (Ws + 3) ^ 2) := by
  have hder : HasDerivAt (fun Ws ↦ 9 * (Ws - 1) / (4 * Ws * (Ws + 3))) _ Ws :=
    (((hasDerivAt_id' _).sub_const 1).const_mul 9).fun_div (((hasDerivAt_id' _).const_mul 4).fun_mul ((hasDerivAt_id' _).add_const 3)) (by positivity)
  rw [hder.deriv]
  field_simp
  ring

/-- For Ws > 0, the expression 4Ws² − 3(Ws−1)(Ws+3) equals (3−Ws)². It is the radicand 4B_app² − 3B_mod² of the formula for the intrinsic width, written in units of B_pp². -/
theorem width_inversion_radicand_is_perfect_square (Ws : ℝ) (hWs : 0 < Ws) :
    4 * Ws ^ 2 - 3 * (Ws - 1) * (Ws + 3) = (3 - Ws) ^ 2 := by
  ring

end ModulationBroadeningOfALorentzianResonance
